import Mathlib

/-!
# Electron statistics on the sense node of a logarithmic pixel

Photoelectrons arrive independently on the sense node of a logarithmic pixel at the constant mean rate G. They leave one at a time over a potential barrier, at the rate r₀·exp(n/NT). Here n is the number of electrons on the node, counted from a fixed reference charge, and r₀ is the overflow rate at n = 0. NT stands for m·k·T·C/q², with barrier slope factor m, Boltzmann constant k, temperature T, node capacitance C and elementary charge q. The symbol x is ln(G/r₀), and rz is the overflow rate when n electrons are on the node. In the steady state, the probability of finding n electrons is proportional to the exponential of n·x − n·(n + 1)/(2·NT), called the exponent below. All symbols in the theorems are positive real numbers.
-/

open Real

namespace ElectronStatisticsOnTheSenseNode

/-- When the electron number rises from n to n + 1, the exponent changes by x − (n + 1)/NT. -/
theorem exponent_increment_for_one_more_electron (n x NT : ℝ) (hn : 0 < n) (hx : 0 < x) (hNT : 0 < NT) :
    (n + 1) * x - (n + 1) * (n + 2) / (2 * NT) - (n * x - n * (n + 1) / (2 * NT)) = x - (n + 1) / NT := by
  ring

/-- The exponent equals −(n − μ)²/(2·NT) + μ²/(2·NT) with μ = NT·x − 1/2. Its dependence on n is that of a Gaussian with centre μ and variance parameter NT. -/
theorem exponent_as_completed_square (n x NT : ℝ) (hn : 0 < n) (hx : 0 < x) (hNT : 0 < NT) :
    n * x - n * (n + 1) / (2 * NT) = (-(n - (NT * x - 1 / 2)) ^ 2) / (2 * NT) + (NT * x - 1 / 2) ^ 2 / (2 * NT) := by
  field_simp
  ring

/-- The change of n² when one electron arrives, times G, plus the change of n² when one electron leaves, times rz, equals G·(2·n + 1) + rz·(1 − 2·n). -/
theorem rate_weighted_change_of_squared_electron_number (n G rz : ℝ) (hn : 0 < n) (hG : 0 < G) (hrz : 0 < rz) :
    G * ((n + 1) ^ 2 - n ^ 2) + rz * ((n - 1) ^ 2 - n ^ 2) = G * (2 * n + 1) + rz * (1 - 2 * n) := by
  ring

end ElectronStatisticsOnTheSenseNode
